import Mathlib

/-!
# Voltage slope of magnetic anisotropy under ion insertion

A gate voltage v drives ions of charge qs = ze, here positive, into equivalent sites of a magnetic film. Each site holds at most one ion, in equilibrium at thermal energy kt = k_BT and fixed magnetisation direction. The areal anisotropy is a constant plus dks times the occupied fraction, dks being its change from empty to full sites. For independent sites the occupied fraction is taken as c = 1/(1 + exp(−qs·(v − v0)/kt)), with v0 the half-filling voltage.

In the last two theorems u is the occupied fraction. If each pair of ions on N sites has energy gs/N (negative for attraction), the chemical potential for large N is taken as es + gs·u + kt·ln(u/(1 − u)). Here es is the free energy of filling one site without interaction, including its anisotropy contribution.
-/

open Real

namespace VoltageSlopeOfMagneticAnisotropyUnder

/-- For independent sites, the derivative of the ions' anisotropy contribution dks·c with respect to the gate voltage v is (qs·dks/kt)·c(1 − c). -/
theorem anisotropy_slope_for_independent_sites (v v0 dks kt qs : ℝ) (hkt : 0 < kt) (hqs : 0 < qs) :
    deriv (fun v ↦ dks / (1 + exp ((-qs) * (v - v0) / kt))) v = qs * dks / kt * (1 / (1 + exp ((-qs) * (v - v0) / kt))) * (1 - 1 / (1 + exp ((-qs) * (v - v0) / kt))) := by
  have hder : HasDerivAt (fun v ↦ dks / (1 + exp ((-qs) * (v - v0) / kt))) _ v :=
    (hasDerivAt_const _ dks).fun_div (((((hasDerivAt_id' _).sub_const v0).const_mul (-qs)).div_const kt).exp.const_add 1) (by positivity)
  rw [hder.deriv]
  field_simp
  ring

/-- The product u(1 − u) of the occupied and empty fractions equals 1/4 minus the square of the deviation from half filling. -/
theorem occupation_factor_eq_quarter_sub_square (u : ℝ) (hu : 0 < u) :
    u * (1 - u) = 1 / 4 - (u - 1 / 2) ^ 2 := by
  ring

/-- For interacting ions at partial filling, the derivative of the chemical potential with respect to the occupied fraction u is gs + kt/(u(1 − u)). -/
theorem chemical_potential_slope_for_interacting_ions (gs es kt u : ℝ) (hkt : 0 < kt) (hu : 0 < u) (hne : 1 - u ≠ 0) (hne1 : u * (1 - u) ≠ 0) :
    deriv (fun u ↦ es + gs * u + kt * log (u / (1 - u))) u = gs + kt / (u * (1 - u)) := by
  have hder : HasDerivAt (fun u ↦ es + gs * u + kt * log (u / (1 - u))) _ u :=
    (((hasDerivAt_id' _).const_mul gs).const_add es).fun_add ((((hasDerivAt_id' _).fun_div ((hasDerivAt_id' _).const_sub 1) hne).log (by positivity)).const_mul kt)
  rw [hder.deriv]
  field_simp
  ring

end VoltageSlopeOfMagneticAnisotropyUnder
